import Mathlib

/-!
# Temperature profile of a uniformly heated laser rod

A cylindrical laser rod of radius b is heated uniformly throughout its volume and cooled through its barrel. The state is steady, the thermal conductivity kap is constant and isotropic, and heat flows only radially. Q is the heat released per unit volume and time, Tc the coolant temperature, hc the heat-transfer coefficient between barrel and coolant, and r the distance from the rod axis. The temperature profile is taken as given: T(r) = Tc + Q·b/(2·hc) + Q·(b² − r²)/(4·kap).
-/

open Real

namespace TemperatureProfileOfAUniformlyHeated

/-- For the given profile, the derivative of the temperature with respect to r is −Q·r/(2·kap), in which neither the coolant temperature nor the heat-transfer coefficient appears. -/
theorem radial_temperature_gradient_of_uniformly_heated_rod (r kap b hc Tc Q : ℝ) (hr : 0 < r) (hkap : 0 < kap) (hb : 0 < b) (hhc : 0 < hc)
    (hTc : 0 < Tc) (hQ : 0 < Q) :
    deriv (fun r ↦ Tc + Q * b / (2 * hc) + Q * (b ^ 2 - r ^ 2) / (4 * kap)) r = (-Q) * r / (2 * kap) := by
  have hder : HasDerivAt (fun r ↦ Tc + Q * b / (2 * hc) + Q * (b ^ 2 - r ^ 2) / (4 * kap)) _ r :=
    (((((hasDerivAt_id' _).fun_pow 2).const_sub (b ^ 2)).const_mul Q).div_const (4 * kap)).const_add (Tc + Q * b / (2 * hc))
  rw [hder.deriv]
  ring

/-- For the given profile, the heat flux conducted outwards at the barrel equals hc times the difference between the barrel temperature and the coolant temperature. -/
theorem conducted_flux_eq_cooling_flux_at_barrel (kap b hc Tc Q : ℝ) (hkap : 0 < kap) (hb : 0 < b) (hhc : 0 < hc) (hTc : 0 < Tc)
    (hQ : 0 < Q) :
    (-kap) * deriv (fun r ↦ Tc + Q * b / (2 * hc) + Q * (b ^ 2 - r ^ 2) / (4 * kap)) b = hc * (Tc + Q * b / (2 * hc) + Q * (b ^ 2 - b ^ 2) / (4 * kap) - Tc) := by
  have hder : HasDerivAt (fun r ↦ Tc + Q * b / (2 * hc) + Q * (b ^ 2 - r ^ 2) / (4 * kap)) _ b :=
    (((((hasDerivAt_id' _).fun_pow 2).const_sub (b ^ 2)).const_mul Q).div_const (4 * kap)).const_add (Tc + Q * b / (2 * hc))
  rw [hder.deriv]
  field_simp
  ring

end TemperatureProfileOfAUniformlyHeated
